import Mathlib

/-!
# Algebraic identities for the large-distance tail of bound Dirac radial functions

A bound Dirac electron of mass m and energy W (rest energy included, |W| < mc²) moves in a central potential with Coulomb tail V/(ħc) ≈ −zc/r. Here zc = zα, with distant charge number z > 0 and fine-structure constant α. Put mm = mc/ħ and ep = W/(ħc); kap is the Dirac angular quantum number κ. At large r the upper and lower radial functions behave as P ≈ Aφ and Q ≈ −ss·P, with amplitude A, φ = (2·lam·r)^nuu·exp(−lam·r), decay constant lam > 0 and ss > 0. This asymptotic form is background and is not proved here. The premises, where needed, are mm = lam·(1/ss+ss)/2, ep = lam·(1/ss−ss)/2, NN = zc·mm/lam and nuu = zc·ep/lam. For a Rydberg level with effective quantum number n*, qq = zc/(2n*) and W/(mc²) = 1−2qq².
-/

open Real

namespace AlgebraicIdentitiesForTheLargeDistance

/-- The square of the decay constant equals mm² − ep², the squared rest energy minus the squared energy, both expressed as inverse lengths. -/
theorem decay_constant_sq_eq_mass_sq_sub_energy_sq (ss lam ep mm : ℝ) (hss : 0 < ss) (hlam : 0 < lam) (eep : ep = lam * (1 / ss - ss) / 2)
    (emm : mm = lam * (1 / ss + ss) / 2) :
    mm ^ 2 - ep ^ 2 = lam ^ 2 := by
  subst emm eep
  field_simp
  ring

/-- The square of ss, the magnitude of the limiting ratio Q/P, equals (mm − ep)/(mm + ep), that is (mc² − W)/(mc² + W). -/
theorem component_ratio_sq_eq_energy_ratio (ss lam ep mm : ℝ) (hss : 0 < ss) (hlam : 0 < lam) (hne : mm + ep ≠ 0)
    (eep : ep = lam * (1 / ss - ss) / 2) (emm : mm = lam * (1 / ss + ss) / 2) :
    (mm - ep) / (mm + ep) = ss ^ 2 := by
  subst emm eep
  field_simp
  ring

/-- The Coulomb parameter NN and the exponent nuu of the tail satisfy NN² − nuu² = zc², the square of the Coulomb strength. -/
theorem coulomb_parameters_sq_difference (ss lam zc mm NN ep nuu : ℝ) (hss : 0 < ss) (hlam : 0 < lam) (hzc : 0 < zc)
    (emm : mm = lam * (1 / ss + ss) / 2) (eNN : NN = zc * mm / lam)
    (eep : ep = lam * (1 / ss - ss) / 2) (enuu : nuu = zc * ep / lam) :
    NN ^ 2 - nuu ^ 2 = zc ^ 2 := by
  subst enuu eep eNN emm
  field_simp
  ring

/-- The expression ss²/(1 + ss²), the lower component's share of the radial density when Q/P = −ss, equals (mm − ep)/(2·mm). This is the binding energy mc² − W divided by 2mc². -/
theorem lower_component_share_eq_binding_over_twice_rest_energy (ss lam ep mm : ℝ) (hss : 0 < ss) (hlam : 0 < lam) (eep : ep = lam * (1 / ss - ss) / 2)
    (emm : mm = lam * (1 / ss + ss) / 2) :
    ss ^ 2 / (1 + ss ^ 2) = (mm - ep) / (2 * mm) := by
  subst emm eep
  field_simp
  ring

/-- The two contributions −(NN² − kap²) and NN + kap to the coefficient of 1/(2·lam·r) in P/(Aφ) add up to −(NN + kap)(NN − kap − 1). -/
theorem upper_component_first_correction_factorises (ss lam zc kap mm NN : ℝ) (hss : 0 < ss) (hlam : 0 < lam) (hzc : 0 < zc)
    (emm : mm = lam * (1 / ss + ss) / 2) (eNN : NN = zc * mm / lam) :
    (-(NN ^ 2 - kap ^ 2)) + (NN + kap) = (-(NN + kap)) * (NN - kap - 1) := by
  subst eNN emm
  ring

/-- For a Rydberg level with W/(mc²) = 1 − 2qq², the quantity 1 − (W/(mc²))² equals 4qq²(1 − qq²). -/
theorem rydberg_one_sub_energy_ratio_sq (qq : ℝ) (hqq : 0 < qq) :
    1 - (1 - 2 * qq ^ 2) ^ 2 = 4 * qq ^ 2 * (1 - qq ^ 2) := by
  ring

end AlgebraicIdentitiesForTheLargeDistance
